import Mathlib

/-!
# Hydroxyl fraction in a silica film exchanging water with a gas

Water vapour enters silica at constant temperature by opening a Si–O–Si bridge, forming two hydroxyl groups that occupy sites independently. For an ideal gas at water pressure p, the equilibrium fraction of occupied sites is te/(1 + te). Here te = √(Kp/p°) is its dilute approximation, with K the equilibrium constant and p° the reference pressure.

A film starts with a small hydroxyl fraction ti. Surface exchange is the slow step, so the fraction θ stays uniform and is taken to follow mass-action kinetics in the time tt: dθ/d(tt) = −kk·(θ² − te²), with kk the exchange rate constant. The derivation writes the solution as θ = (1/kk)·d(ln w)/d(tt), where w = cosh(kk·te·tt) + (ti/te)·sinh(kk·te·tt). The quantities kk, te and ti are positive, and log denotes the natural logarithm.
-/

open Real

namespace HydroxylFractionInASilicaFilm

/-- The dilute approximation te exceeds the full equilibrium hydroxyl fraction te/(1 + te) by a relative amount equal to te. -/
theorem relative_excess_of_dilute_hydroxyl_fraction (te : ℝ) (hte : 0 < te) :
    (te - te / (1 + te)) / (te / (1 + te)) = te := by
  field_simp
  ring

/-- At any positive time tt, the hydroxyl fraction (1/kk)·d(ln w)/d(tt) equals te·(te·sinh u + ti·cosh u)/(te·cosh u + ti·sinh u), where u = kk·te·tt. -/
theorem hydroxyl_fraction_closed_form (kk te ti tt : ℝ) (hkk : 0 < kk) (hte : 0 < te) (hti : 0 < ti) (htt : 0 < tt) :
    deriv (fun tt ↦ log (cosh (kk * te * tt) + ti / te * sinh (kk * te * tt))) tt / kk = te * (te * sinh (kk * te * tt) + ti * cosh (kk * te * tt)) / (te * cosh (kk * te * tt) + ti * sinh (kk * te * tt)) := by
  have hder : HasDerivAt (fun tt ↦ log (cosh (kk * te * tt) + ti / te * sinh (kk * te * tt))) _ tt :=
    (((hasDerivAt_id' _).const_mul (kk * te)).cosh.fun_add (((hasDerivAt_id' _).const_mul (kk * te)).sinh.const_mul (ti / te))).log (by positivity)
  rw [hder.deriv]
  field_simp

/-- At time zero, the expression (1/kk)·d(ln w)/d(tt) for the hydroxyl fraction equals the initial fraction ti. -/
theorem hydroxyl_fraction_starts_at_initial_value (kk te ti : ℝ) (hkk : 0 < kk) (hte : 0 < te) (hti : 0 < ti) :
    deriv (fun tt ↦ log (cosh (kk * te * tt) + ti / te * sinh (kk * te * tt))) 0 / kk = ti := by
  have hder : HasDerivAt (fun tt ↦ log (cosh (kk * te * tt) + ti / te * sinh (kk * te * tt))) _ 0 :=
    (((hasDerivAt_id' _).const_mul (kk * te)).cosh.fun_add (((hasDerivAt_id' _).const_mul (kk * te)).sinh.const_mul (ti / te))).log (by positivity)
  rw [hder.deriv]
  simp only [Real.sinh_eq, Real.cosh_eq, Real.tanh_eq_sinh_div_cosh]
  field_simp
  ring

end HydroxylFractionInASilicaFilm
